import Mathlib

/-!
# Zero-delay photon correlation of a finite number of independent single-photon emitters

Independent emitters with amplitudes aⱼ, aⱼ² = 0, and equal excited population p = ⟨aⱼ†aⱼ⟩ radiate into one mode; g₂(0) is the normalised photon-pair rate at zero delay. Two formulas are taken as premises.

Without mean dipoles, g₂(0) = 2(1−Σwⱼ²/(Σwⱼ)²). The weights wⱼ (w1, w2 for two emitters) are the squared moduli of the couplings to the mode.

For n equally weighted emitters with mean dipoles ⟨aⱼ⟩ = √(fp)·exp(iθⱼ), coupling phases included, and coherent fraction f (0 ≤ f < 1),

g₂(0) = [2n(n−1)(1−f²) + 4f(1−f)(n−2)X + f²Y]/(n+fX)²,

where X = |S₁|²−n, Y = |S₁²−S₂|², S₁ = Σexp(iθⱼ) and S₂ = Σexp(2iθⱼ).

The symbols gin and galt denote the closed forms of g₂(0) for equal phases (θⱼ = 0) and alternating phases (θⱼ = jπ, n even), respectively.
-/

open Real

namespace ZeroDelayPhotonCorrelationOfA

/-- For two emitters without mean dipoles and with positive weights w1 and w2, the expression for g₂(0) equals 4·w1·w2/(w1 + w2)². -/
theorem g2_two_weighted_emitters_without_mean_dipole (w1 w2 : ℝ) (hw1 : 0 < w1) (hw2 : 0 < w2) :
    2 * (1 - (w1 ^ 2 + w2 ^ 2) / (w1 + w2) ^ 2) = 4 * w1 * w2 / (w1 + w2) ^ 2 := by
  field_simp
  ring

/-- With the equal-phase values X = n(n − 1) and Y = [n(n − 1)]², the mean-dipole formula for g₂(0) equals gin = (1 − 1/n)[2 + 4f(n − 2) + f²(n − 2)(n − 3)]/[1 + f(n − 1)]². -/
theorem g2_equal_phases_closed_form (n f gin : ℝ) (hn : 0 < n) (hf : 0 < f) (hne : (1 + f * (n - 1)) ^ 2 ≠ 0)
    (hne1 : (n + f * n * (n - 1)) ^ 2 ≠ 0)
    (egin : gin = (1 - 1 / n) * (2 + 4 * f * (n - 2) + f ^ 2 * (n - 2) * (n - 3)) / (1 + f * (n - 1)) ^ 2) :
    (2 * n * (n - 1) * (1 - f ^ 2) + 4 * f * (1 - f) * (n - 2) * n * (n - 1) + f ^ 2 * (n * (n - 1)) ^ 2) / (n + f * n * (n - 1)) ^ 2 = gin := by
  subst egin
  field_simp
  ring

/-- With the alternating-phase values X = −n and Y = n², the mean-dipole formula for g₂(0) equals galt = 2(1 − 1/n) + 4f/[n(1 − f)] + f²/(1 − f)². -/
theorem g2_alternating_phases_closed_form (n f galt : ℝ) (hn : 0 < n) (hf : 0 < f) (hne : n * (1 - f) ≠ 0) (hne1 : (1 - f) ^ 2 ≠ 0)
    (hne2 : (n - f * n) ^ 2 ≠ 0)
    (egalt : galt = 2 * (1 - 1 / n) + 4 * f / (n * (1 - f)) + f ^ 2 / (1 - f) ^ 2) :
    (2 * n * (n - 1) * (1 - f ^ 2) - 4 * f * (1 - f) * (n - 2) * n + f ^ 2 * n ^ 2) / (n - f * n) ^ 2 = galt := by
  subst egalt
  grind

/-- For two emitters, the equal-phase expression for g₂(0) reduces to 1/(1 + f)². -/
theorem g2_two_emitters_in_phase (f : ℝ) (hf : 0 < f) (hne : (1 + f * (2 - 1)) ^ 2 ≠ 0) :
    (1 - 1 / 2) * (2 + 4 * f * (2 - 2) + f ^ 2 * (2 - 2) * (2 - 3)) / (1 + f * (2 - 1)) ^ 2 = 1 / (1 + f) ^ 2 := by
  ring

/-- For two emitters, the alternating-phase expression for g₂(0) reduces to 1/(1 − f)². -/
theorem g2_two_emitters_in_antiphase (f : ℝ) (hf : 0 < f) (hne : 2 * (1 - f) ≠ 0) (hne1 : (1 - f) ^ 2 ≠ 0) :
    2 * (1 - 1 / 2) + 4 * f / (2 * (1 - f)) + f ^ 2 / (1 - f) ^ 2 = 1 / (1 - f) ^ 2 := by
  grind

end ZeroDelayPhotonCorrelationOfA
